import Mathlib

/-!
# Apparent activation energies in radical-chain hydrosilylation

On an H-terminated silicon surface, a bare silicon radical adds an alkene or is quenched. The adduct either loses the alkene or abstracts H from the neighbouring site, which attaches the molecule and leaves a bare radical there. A line is the chain of molecules attached from one starting radical.

The rates per unit time are fa = A1·exp(−u·x) for addition, fh = A2·exp(−v·x) for abstraction, fd = A3·exp(−w·x) for loss and fq = A4·exp(−z·x) for quenching. Here x = 1/(k_B·T), A1 to A4 are the prefactors, and u, v, w, z are the activation energies. All are positive, and prefactors and energies do not depend on temperature. The alkene pressure is fixed and contained in A1. fN = fa·fh/(fq·(fh + fd)) is the mean number of molecules per line, counting empty lines. The apparent activation energy of a quantity X is −d ln X/dx.
-/

open Real

namespace ApparentActivationEnergiesInRadicalChain

/-- The growth factor fa·fh/(fh + fd), the number of attachments per unit time spent as a bare radical, has the apparent activation energy u − φ·(w − v), where φ = fd/(fh + fd) is the fraction of adducts that lose their alkene. -/
theorem apparent_activation_energy_of_growth_factor (x A1 A2 A3 u v w fd fh : ℝ) (hx : 0 < x) (hA1 : 0 < A1) (hA2 : 0 < A2) (hA3 : 0 < A3)
    (hu : 0 < u) (hv : 0 < v) (hw : 0 < w) (efd : fd = A3 * exp ((-w) * x))
    (efh : fh = A2 * exp ((-v) * x)) :
    -deriv (fun x ↦ log (A1 * exp ((-u) * x) * (A2 * exp ((-v) * x)) / (A2 * exp ((-v) * x) + A3 * exp ((-w) * x)))) x = u - fd / (fh + fd) * (w - v) := by
  subst efh efd
  have hder : HasDerivAt (fun x ↦ log (A1 * exp ((-u) * x) * (A2 * exp ((-v) * x)) / (A2 * exp ((-v) * x) + A3 * exp ((-w) * x)))) _ x :=
    (((((hasDerivAt_id' _).const_mul (-u)).exp.const_mul A1).fun_mul (((hasDerivAt_id' _).const_mul (-v)).exp.const_mul A2)).fun_div ((((hasDerivAt_id' _).const_mul (-v)).exp.const_mul A2).fun_add (((hasDerivAt_id' _).const_mul (-w)).exp.const_mul A3)) (by positivity)).log (by positivity)
  rw [hder.deriv]
  field_simp
  ring

/-- The mean number of molecules per line, fN, has the apparent activation energy u − φ·(w − v) − z, where φ = fd/(fh + fd) is the fraction of adducts that lose their alkene. -/
theorem apparent_activation_energy_of_mean_molecule_number (x A1 A2 A3 A4 u v w z fd fh : ℝ) (hx : 0 < x) (hA1 : 0 < A1) (hA2 : 0 < A2)
    (hA3 : 0 < A3) (hA4 : 0 < A4) (hu : 0 < u) (hv : 0 < v) (hw : 0 < w) (hz : 0 < z)
    (efd : fd = A3 * exp ((-w) * x)) (efh : fh = A2 * exp ((-v) * x)) :
    -deriv (fun x ↦ log (A1 * exp ((-u) * x) * (A2 * exp ((-v) * x)) / (A4 * exp ((-z) * x) * (A2 * exp ((-v) * x) + A3 * exp ((-w) * x))))) x = u - fd / (fh + fd) * (w - v) - z := by
  subst efh efd
  have hder : HasDerivAt (fun x ↦ log (A1 * exp ((-u) * x) * (A2 * exp ((-v) * x)) / (A4 * exp ((-z) * x) * (A2 * exp ((-v) * x) + A3 * exp ((-w) * x))))) _ x :=
    (((((hasDerivAt_id' _).const_mul (-u)).exp.const_mul A1).fun_mul (((hasDerivAt_id' _).const_mul (-v)).exp.const_mul A2)).fun_div ((((hasDerivAt_id' _).const_mul (-z)).exp.const_mul A4).fun_mul ((((hasDerivAt_id' _).const_mul (-v)).exp.const_mul A2).fun_add (((hasDerivAt_id' _).const_mul (-w)).exp.const_mul A3))) (by positivity)).log (by positivity)
  rw [hder.deriv]
  field_simp
  ring

/-- The mean number of molecules in lines that hold at least one, 1 + fN, has an apparent activation energy equal to fN/(1 + fN) times u − φ·(w − v) − z, with the loss fraction φ = fd/(fh + fd). -/
theorem apparent_activation_energy_of_mean_over_nonempty_lines (x A1 A2 A3 A4 u v w z fa fd fh fq fN : ℝ) (hx : 0 < x) (hA1 : 0 < A1) (hA2 : 0 < A2)
    (hA3 : 0 < A3) (hA4 : 0 < A4) (hu : 0 < u) (hv : 0 < v) (hw : 0 < w) (hz : 0 < z)
    (efa : fa = A1 * exp ((-u) * x)) (efd : fd = A3 * exp ((-w) * x))
    (efh : fh = A2 * exp ((-v) * x)) (efq : fq = A4 * exp ((-z) * x))
    (efN : fN = fa * fh / (fq * (fh + fd))) :
    -deriv (fun x ↦ log (1 + A1 * exp ((-u) * x) * (A2 * exp ((-v) * x)) / (A4 * exp ((-z) * x) * (A2 * exp ((-v) * x) + A3 * exp ((-w) * x))))) x = fN / (1 + fN) * (u - fd / (fh + fd) * (w - v) - z) := by
  subst efN efq efh efd efa
  have hder : HasDerivAt (fun x ↦ log (1 + A1 * exp ((-u) * x) * (A2 * exp ((-v) * x)) / (A4 * exp ((-z) * x) * (A2 * exp ((-v) * x) + A3 * exp ((-w) * x))))) _ x :=
    ((((((hasDerivAt_id' _).const_mul (-u)).exp.const_mul A1).fun_mul (((hasDerivAt_id' _).const_mul (-v)).exp.const_mul A2)).fun_div ((((hasDerivAt_id' _).const_mul (-z)).exp.const_mul A4).fun_mul ((((hasDerivAt_id' _).const_mul (-v)).exp.const_mul A2).fun_add (((hasDerivAt_id' _).const_mul (-w)).exp.const_mul A3))) (by positivity)).const_add 1).log (by positivity)
  rw [hder.deriv]
  field_simp
  ring

/-- The clock rate fa·fh/(fa + fh + fd), which is the mean number of molecules per line divided by the mean lifetime of a line, has an apparent activation energy equal to u + v minus the average of u, v and w weighted by the rates fa, fh and fd. -/
theorem apparent_activation_energy_of_clock_rate (x A1 A2 A3 u v w fa fd fh : ℝ) (hx : 0 < x) (hA1 : 0 < A1) (hA2 : 0 < A2) (hA3 : 0 < A3)
    (hu : 0 < u) (hv : 0 < v) (hw : 0 < w) (efa : fa = A1 * exp ((-u) * x))
    (efd : fd = A3 * exp ((-w) * x)) (efh : fh = A2 * exp ((-v) * x)) :
    -deriv (fun x ↦ log (A1 * exp ((-u) * x) * (A2 * exp ((-v) * x)) / (A1 * exp ((-u) * x) + A2 * exp ((-v) * x) + A3 * exp ((-w) * x)))) x = u + v - (fa * u + fh * v + fd * w) / (fa + fh + fd) := by
  subst efh efd efa
  have hder : HasDerivAt (fun x ↦ log (A1 * exp ((-u) * x) * (A2 * exp ((-v) * x)) / (A1 * exp ((-u) * x) + A2 * exp ((-v) * x) + A3 * exp ((-w) * x)))) _ x :=
    (((((hasDerivAt_id' _).const_mul (-u)).exp.const_mul A1).fun_mul (((hasDerivAt_id' _).const_mul (-v)).exp.const_mul A2)).fun_div (((((hasDerivAt_id' _).const_mul (-u)).exp.const_mul A1).fun_add (((hasDerivAt_id' _).const_mul (-v)).exp.const_mul A2)).fun_add (((hasDerivAt_id' _).const_mul (-w)).exp.const_mul A3)) (by positivity)).log (by positivity)
  rw [hder.deriv]
  field_simp
  ring

end ApparentActivationEnergiesInRadicalChain
